import Mathlib

/-!
# Thermodynamic and algebraic steps toward the Rayleigh–Brillouin spectrum of a fluid

Small fluctuations of a classical fluid in local equilibrium produce the Rayleigh–Brillouin spectrum. Here rho is mass density, Ts temperature, al thermal expansion coefficient, cv isochoric specific heat, cT isothermal sound speed, cssq squared adiabatic sound speed, and gam and gs the heat-capacity ratio. Density and temperature changes drho, dT change pressure by dp = cT²(drho+rho·al·dT) and entropy per mass by ds = cv·dT/Ts−al·cT²·drho/rho.

With wave number k, adiabatic sound speed c, thermal diffusivity D_T, longitudinal kinematic viscosity D_L and sound damping rate Γk², set As = D_T·k/c, Bs = D_L·k/c, Gs = Γk/c; bs is the Brillouin lines' asymmetry parameter.

A van der Waals fluid of density ρ has pressure p = ρ·Rs·Ts/(1−ρ/(3·rcs))−9·Rs·Tcs·ρ²/(8·rcs), with Rs Boltzmann's constant over molecular mass, critical density rcs and critical temperature Tcs; tau = (Ts−Tcs)/Tcs, and ptem is ∂p/∂Ts at fixed ρ = rcs.
-/

open Real

namespace ThermodynamicAndAlgebraicStepsTowardThe

/-- For positive al and a temperature rise dT at constant pressure, where drho = −rho·al·dT, the specific heat Ts·ds/dT equals gam·cv, with gam = 1 + Ts·al²·cT²/cv. -/
theorem isobaric_specific_heat_eq_gamma_mul_cv (rho Ts al cv cT dT gam : ℝ) (hrho : 0 < rho) (hTs : 0 < Ts) (hal : 0 < al)
    (hcv : 0 < cv) (hcT : 0 < cT) (hdT : 0 < dT) (egam : gam = 1 + Ts * al ^ 2 * cT ^ 2 / cv) :
    Ts * (cv * dT / Ts - al * cT ^ 2 * ((-rho) * al * dT) / rho) / dT = gam * cv := by
  subst egam
  field_simp
  ring

/-- For positive al and a compression drho at constant entropy, where dT = Ts·al·cT²·drho/(rho·cv), the ratio dp/drho equals cssq = gam·cT², with gam = 1 + Ts·al²·cT²/cv. -/
theorem adiabatic_sound_speed_sq_eq_gamma_mul_isothermal_sq (rho Ts al cv cT drho gam cssq : ℝ) (hrho : 0 < rho) (hTs : 0 < Ts) (hal : 0 < al)
    (hcv : 0 < cv) (hcT : 0 < cT) (hdrho : 0 < drho)
    (egam : gam = 1 + Ts * al ^ 2 * cT ^ 2 / cv) (ecssq : cssq = gam * cT ^ 2) :
    cT ^ 2 * (drho + rho * al * (Ts * al * cT ^ 2 * drho / (rho * cv))) / drho = cssq := by
  subst ecssq egam
  field_simp

/-- For positive al, drho and dT, the expression dT·ds + dp·drho/rho², which enters the minimum work needed to create a fluctuation, equals cv·dT²/Ts + cT²·drho²/rho², with no term in drho·dT. -/
theorem density_temperature_cross_terms_cancel_in_minimum_work (rho Ts al cv cT drho dT dp ds : ℝ) (hrho : 0 < rho) (hTs : 0 < Ts) (hal : 0 < al)
    (hcv : 0 < cv) (hcT : 0 < cT) (hdrho : 0 < drho) (hdT : 0 < dT)
    (edp : dp = cT ^ 2 * (drho + rho * al * dT))
    (eds : ds = cv * dT / Ts - al * cT ^ 2 * drho / rho) :
    dT * ds + dp * drho / rho ^ 2 = cv * dT ^ 2 / Ts + cT ^ 2 * drho ^ 2 / rho ^ 2 := by
  subst eds edp
  field_simp
  ring

/-- With Gs = (Bs + (gs − 1)·As)/2 and bs = Gs + (gs − 1)·As, three halves of the long-wavelength parameter Bs + gs·As exceeds the asymmetry parameter bs by exactly Bs + 3·As/2. -/
theorem brillouin_asymmetry_gap_to_three_halves_long_wavelength_parameter (gs As Bs Gs bs : ℝ) (hgs : 0 < gs) (hAs : 0 < As) (hBs : 0 < Bs)
    (eGs : Gs = (Bs + (gs - 1) * As) / 2) (ebs : bs = Gs + (gs - 1) * As) :
    3 * (Bs + gs * As) / 2 - bs = Bs + 3 * As / 2 := by
  subst ebs eGs
  ring

/-- On the critical isochore of the van der Waals fluid, at any temperature Tcs·(1 + tau) above the critical one, the temperature derivative of the pressure divided by the critical density equals 3·Rs/2. -/
theorem van_der_waals_pressure_temperature_slope_on_critical_isochore (Rs Tcs rcs tau ptem : ℝ) (hRs : 0 < Rs) (hTcs : 0 < Tcs) (hrcs : 0 < rcs)
    (htau : 0 < tau) (hne : 1 - rcs / (3 * rcs) ≠ 0)
    (eptem : ptem = deriv (fun Ts ↦ rcs * Rs * Ts / (1 - rcs / (3 * rcs)) - 9 * Rs * Tcs * rcs ^ 2 / (8 * rcs)) (Tcs * (1 + tau))) :
    ptem / rcs = 3 * Rs / 2 := by
  subst eptem
  have hder : HasDerivAt (fun Ts ↦ rcs * Rs * Ts / (1 - rcs / (3 * rcs)) - 9 * Rs * Tcs * rcs ^ 2 / (8 * rcs)) _ (Tcs * (1 + tau)) :=
    (((hasDerivAt_id' _).const_mul (rcs * Rs)).div_const (1 - rcs / (3 * rcs))).sub_const (9 * Rs * Tcs * rcs ^ 2 / (8 * rcs))
  rw [hder.deriv]
  field_simp
  ring

end ThermodynamicAndAlgebraicStepsTowardThe
